import Mathlib

/-!
# Paraxial imaging, the Petzval sum of a thin lens, and the flat field

Distances and radii count positive downstream of a refracting surface's vertex. A spherical surface of radius rc separates index n1 (before) from n2 (after). Paraxially, an object at signed distance lob is imaged at l′ = n2/((n2 − n1)/rc + n1/lob), with lateral magnification β = n1·l′/(n2·lob).

The Petzval sum adds c·(1/n_before − 1/n_after) over surfaces, c being each surface's reciprocal radius. A thin lens in air has index ng, front and back curvatures c1 and c2, and power (ng − 1)(c1 − c2).

Without astigmatism, a flat object's image in air lies on the Petzval surface, here taken as a sphere whose radius RR is the reciprocal magnitude of that sum. A flat wafer with focus tolerance ±dd accommodates a sag (axial depth from the vertex plane) of 2·dd. All variables in the theorems are assumed positive; lob > 0 means a virtual object.
-/

open Real

namespace ParaxialImagingThePetzvalSumOf

/-- For a single refracting surface with the image at finite distance, the derivative of the paraxial image distance with respect to the object distance lob is (n2/n1)·β², where β is the lateral magnification. -/
theorem longitudinal_magnification_eq_index_ratio_mul_lateral_sq (n1 n2 lob rc : ℝ) (hn1 : 0 < n1) (hn2 : 0 < n2) (hlob : 0 < lob) (hrc : 0 < rc)
    (hne : (n2 - n1) / rc + n1 / lob ≠ 0) (hne1 : lob * ((n2 - n1) / rc + n1 / lob) ≠ 0) :
    deriv (fun lob ↦ n2 / ((n2 - n1) / rc + n1 / lob)) lob = n2 / n1 * (n1 / (lob * ((n2 - n1) / rc + n1 / lob))) ^ 2 := by
  have hder : HasDerivAt (fun lob ↦ n2 / ((n2 - n1) / rc + n1 / lob)) _ lob :=
    (hasDerivAt_const _ n2).fun_div (((hasDerivAt_const _ n1).fun_div (hasDerivAt_id' _) (by positivity)).const_add ((n2 - n1) / rc)) hne
  rw [hder.deriv]
  field_simp
  ring

/-- The contributions of the two faces of a thin lens in air to the Petzval sum add up to the power of the lens divided by its index ng. -/
theorem thin_lens_petzval_sum_eq_power_div_index (c1 c2 ng : ℝ) (hc1 : 0 < c1) (hc2 : 0 < c2) (hng : 0 < ng) :
    c1 * (1 - 1 / ng) + c2 * (1 / ng - 1) = (ng - 1) * (c1 - c2) / ng := by
  field_simp
  ring

/-- The expression RR² − (RR − 2·dd)², the squared height above the axis at which a sphere of radius RR reaches the sag 2·dd, equals 4·dd·RR·(1 − dd/RR). -/
theorem sphere_height_sq_at_sag_twice_focus_tolerance (dd RR : ℝ) (hdd : 0 < dd) (hRR : 0 < RR) :
    RR ^ 2 - (RR - 2 * dd) ^ 2 = 4 * dd * RR * (1 - dd / RR) := by
  field_simp
  ring

end ParaxialImagingThePetzvalSumOf
